import Mathlib

/-!
# Collector field, collector delay and transit frequency of a bipolar transistor

The fully depleted collector of a one-dimensional npn transistor extends from the base (x = 0) to the subcollector (x = W), both conducting plates. It has permittivity eps and uniform donor density N; q is the elementary charge. Electrons drift at constant velocity v, carrying a steady current density J, so their density is J/(q·v). The field E and J count positive toward the base, whose charge per area is −eps·E(0).

In the field and charge theorems, U is the potential drop across the layer (collector-base plus built-in voltage). In the frequency theorem, U is the required breakdown voltage and Ec the breakdown field, so the width is at least U/Ec. The transit frequency is 1/(2π(t0 + W/(2v))), where W/(2v) is the collector delay and t0 is the base storage time plus the emitter and collector capacitance charging times. All variables are positive.
-/

open Real

namespace CollectorFieldCollectorDelayAndTransit

/-- The linear field profile E(x) = U/W + (q·N − J/v)·(W/2 − x)/eps satisfies Gauss's law eps·dE/dx = q·(n − N) with electron density n = J/(q·v). -/
theorem linear_field_satisfies_gauss_law (x W v N eps q J U : ℝ) (hx : 0 < x) (hW : 0 < W) (hv : 0 < v) (hN : 0 < N)
    (heps : 0 < eps) (hq : 0 < q) (hJ : 0 < J) (hU : 0 < U) :
    eps * deriv (fun x ↦ U / W + (q * N - J / v) * (W / 2 - x) / eps) x = q * (J / (q * v) - N) := by
  have hder : HasDerivAt (fun x ↦ U / W + (q * N - J / v) * (W / 2 - x) / eps) _ x :=
    ((((hasDerivAt_id' _).const_sub (W / 2)).const_mul (q * N - J / v)).div_const eps).const_add (U / W)
  rw [hder.deriv]
  field_simp
  ring

/-- For the linear field profile at fixed potential drop U, the derivative of the base plate's charge per area, −eps·E(0), with respect to the current density J equals the collector delay W/(2v). -/
theorem base_charge_derivative_eq_collector_delay (W v N eps q J U : ℝ) (hW : 0 < W) (hv : 0 < v) (hN : 0 < N) (heps : 0 < eps)
    (hq : 0 < q) (hJ : 0 < J) (hU : 0 < U) :
    deriv (fun J ↦ (-eps) * (U / W + (q * N - J / v) * (W / 2) / eps)) J = W / (2 * v) := by
  have hder : HasDerivAt (fun J ↦ (-eps) * (U / W + (q * N - J / v) * (W / 2) / eps)) _ J :=
    ((((((hasDerivAt_id' _).div_const v).const_sub (q * N)).mul_const (W / 2)).div_const eps).const_add (U / W)).const_mul (-eps)
  rw [hder.deriv]
  field_simp

/-- At the width W = U/Ec, with U the required breakdown voltage, the transit frequency 1/(2π(t0 + W/(2v))) equals 1/(2π·t0 + π·U/(Ec·v)). -/
theorem transit_frequency_at_minimum_width (v U Ec t0 : ℝ) (hv : 0 < v) (hU : 0 < U) (hEc : 0 < Ec) (ht0 : 0 < t0) :
    1 / (2 * π * (t0 + U / Ec / (2 * v))) = 1 / (2 * π * t0 + π * U / (Ec * v)) := by
  ring

end CollectorFieldCollectorDelayAndTransit
